import Mathlib

/-!
# Coupled Hartree–Fock polarizability and its geometric approximation: algebraic identities

In closed-shell Hartree–Fock theory the coupled static polarizability is α = 4μᵀ(D+W)⁻¹μ. Here μ holds the occupied–virtual dipole elements, D is the diagonal matrix of positive orbital gaps, W is the symmetric coupling matrix, and D+W is positive definite. Setting W = 0 gives the uncoupled value α₀.

Let ηₖ be the eigenvalues of D^(−1/2)WD^(−1/2), and let the weights wₖ be the squared projections of D^(−1/2)μ on its orthonormal eigenvectors, normalized to sum to 1. Then α = α₀Σwₖ/(1+ηₖ). With the mean eigenvalue η̄ = Σwₖηₖ, the first-order coupling correction is α₁ = −η̄α₀ and the geometric approximation is α_g = α₀/(1+η̄).

In the first theorem, s1 is η̄. In the second, s1 is one eigenvalue and s2 is η̄. In the third, s1 and s2 are two eigenvalues with weights wt and 1−wt, and sb is their mean η̄.
-/

open Real

namespace CoupledHartreeFockPolarizabilityAndIts

/-- For a positive mean eigenvalue η̄, the geometric approximation exceeds the first-order sum α₀ + α₁, in units of α₀, by 1/(1+η̄) − (1−η̄) = η̄²/(1+η̄). -/
theorem geometric_minus_first_order_sum (s1 : ℝ) (hs1 : 0 < s1) :
    1 / (1 + s1) - (1 - s1) = s1 ^ 2 / (1 + s1) := by
  field_simp
  ring

/-- For a positive eigenvalue η and a positive mean η̄, the factor 1/(1+η) equals its linear expansion about η̄, 1/(1+η̄) − (η−η̄)/(1+η̄)², plus the exact remainder (η−η̄)²/((1+η̄)²(1+η)). -/
theorem response_factor_expansion_about_mean_eigenvalue (s1 s2 : ℝ) (hs1 : 0 < s1) (hs2 : 0 < s2) :
    1 / (1 + s1) = 1 / (1 + s2) - (s1 - s2) / (1 + s2) ^ 2 + (s1 - s2) ^ 2 / ((1 + s2) ^ 2 * (1 + s1)) := by
  field_simp
  ring

/-- For two positive eigenvalues with weights wt > 0 and 1−wt, and with 1+η̄ ≠ 0, the difference (α − α_g)/α₀ between the coupled and geometric polarizabilities equals the weighted sum of (ηₖ−η̄)²/(1+ηₖ) over the two eigenvalues, divided by (1+η̄)². -/
theorem coupled_minus_geometric_for_two_eigenvalues (s1 s2 wt sb : ℝ) (hs1 : 0 < s1) (hs2 : 0 < s2) (hwt : 0 < wt) (hne : 1 + sb ≠ 0)
    (hne1 : (1 + sb) ^ 2 ≠ 0) (esb : sb = wt * s1 + (1 - wt) * s2) :
    wt / (1 + s1) + (1 - wt) / (1 + s2) - 1 / (1 + sb) = (wt * (s1 - sb) ^ 2 / (1 + s1) + (1 - wt) * (s2 - sb) ^ 2 / (1 + s2)) / (1 + sb) ^ 2 := by
  subst esb
  field_simp
  ring

end CoupledHartreeFockPolarizabilityAndIts
